import Mathlib

/-!
# Hartree–Fock energy of a two-cell, two-electron model with and without translation symmetry

Consider closed-shell Hartree–Fock theory for two electrons in two cells, each with one orthonormal orbital. The one-electron matrix elements between the orbitals are h₁₂ = h₂₁ = −bb, and the intercell repulsion integrals are (11|22) = (22|11) = gg. Both bb and gg are positive, and all other integrals vanish.

The real, spin-summed density matrices have P₁₁ = 1 + m, P₂₂ = 1 − m and P₁₂ = xx, with m² + xx² = 1. Their total energy, taken here as given, is E(xx) = −2·bb·xx + gg·xx²/2.

Translation invariance requires m = 0, and the best invariant state has xx = 1, with energy −2·bb + gg/2. For gg > 2·bb, the value xx = 2·bb/gg belongs to a density matrix with m ≠ 0, which breaks translation symmetry.
-/

open Real

namespace HartreeFockEnergyOfATwo

/-- The derivative of the energy E with respect to the off-diagonal density matrix element xx vanishes at xx = 2·bb/gg. -/
theorem energy_stationary_at_two_bb_div_gg (bb gg : ℝ) (hbb : 0 < bb) (hgg : 0 < gg) :
    deriv (fun xx ↦ (-2) * bb * xx + gg * xx ^ 2 / 2) (2 * bb / gg) + 1 = 1 := by
  have hder : HasDerivAt (fun xx ↦ (-2) * bb * xx + gg * xx ^ 2 / 2) _ (2 * bb / gg) :=
    ((hasDerivAt_id' _).const_mul ((-2) * bb)).fun_add ((((hasDerivAt_id' _).fun_pow 2).const_mul gg).div_const 2)
  rw [hder.deriv]
  grind

/-- The energy of the translation-invariant state xx = 1 minus the value of E at xx = 2·bb/gg equals (gg − 2·bb)²/(2·gg). -/
theorem invariant_energy_minus_stationary_energy (bb gg : ℝ) (hbb : 0 < bb) (hgg : 0 < gg) :
    (-2) * bb + gg / 2 - ((-2) * bb * (2 * bb / gg) + gg * (2 * bb / gg) ^ 2 / 2) = (gg - 2 * bb) ^ 2 / (2 * gg) := by
  field_simp
  ring

end HartreeFockEnergyOfATwo
